import Mathlib

/-!
# Thermally stimulated emission from a trap level during linear heating

Electrons trapped in the nitride layer of a memory stack are released by heating at the constant rate g = dT/dt, where T is the absolute temperature. The number of filled traps per unit area is n, the attempt frequency v and the Boltzmann constant k1. Emission is first-order, without retrapping, so n changes with temperature as dn/dT = −em·n/g or −ef·n/g.

Here em = v exp(−U/(k1 T)) is the emission probability per unit time of a filled trap with the constant barrier U. If the stored charge assists its own emission, the barrier is taken as U − c·n, where U is its value for n → 0 and c > 0 its decrease per unit of n. The emission probability per unit time is then ef = v exp(−(U − c·n)/(k1 T)).
-/

open Real

namespace ThermallyStimulatedEmissionFromATrap

/-- For a constant barrier, the logarithm of the total emission rate em·n changes with temperature along the heating run at the rate U/(k1 T²) − em/g. -/
theorem log_emission_rate_slope_constant_barrier (T n U v g k1 em : ℝ) (hT : 0 < T) (hn : 0 < n) (hU : 0 < U) (hv : 0 < v) (hg : 0 < g)
    (hk1 : 0 < k1) (eem : em = v * exp ((-U) / (k1 * T))) :
    deriv (fun T ↦ log (v * exp ((-U) / (k1 * T)) * n)) T - deriv (fun n ↦ log (v * exp ((-U) / (k1 * T)) * n)) n * em * n / g = U / (k1 * T ^ 2) - em / g := by
  subst eem
  have hder1 : HasDerivAt (fun T ↦ log (v * exp ((-U) / (k1 * T)) * n)) _ T :=
    ((((hasDerivAt_const _ (-U)).fun_div ((hasDerivAt_id' _).const_mul k1) (by positivity)).exp.const_mul v).mul_const n).log (by positivity)
  have hder2 : HasDerivAt (fun n ↦ log (v * exp ((-U) / (k1 * T)) * n)) _ n :=
    ((hasDerivAt_id' _).const_mul (v * exp ((-U) / (k1 * T)))).log (by positivity)
  rw [hder1.deriv, hder2.deriv]
  field_simp
  ring

/-- For a barrier U − c·n that falls linearly with the filling, the logarithm of the total emission rate ef·n changes with temperature along the heating run at the rate (U − c·n)/(k1 T²) − (ef/g)(1 + c·n/(k1 T)). -/
theorem log_emission_rate_slope_filling_dependent_barrier (T n c U v g k1 ef : ℝ) (hT : 0 < T) (hn : 0 < n) (hc : 0 < c) (hU : 0 < U) (hv : 0 < v)
    (hg : 0 < g) (hk1 : 0 < k1) (eef : ef = v * exp ((-(U - c * n)) / (k1 * T))) :
    deriv (fun T ↦ log (v * exp ((-(U - c * n)) / (k1 * T)) * n)) T - deriv (fun n ↦ log (v * exp ((-(U - c * n)) / (k1 * T)) * n)) n * ef * n / g = (U - c * n) / (k1 * T ^ 2) - ef / g * (1 + c * n / (k1 * T)) := by
  subst eef
  have hder1 : HasDerivAt (fun T ↦ log (v * exp ((-(U - c * n)) / (k1 * T)) * n)) _ T :=
    ((((hasDerivAt_const _ (-(U - c * n))).fun_div ((hasDerivAt_id' _).const_mul k1) (by positivity)).exp.const_mul v).mul_const n).log (by positivity)
  have hder2 : HasDerivAt (fun n ↦ log (v * exp ((-(U - c * n)) / (k1 * T)) * n)) _ n :=
    ((((((hasDerivAt_id' _).const_mul c).const_sub U).fun_neg.div_const (k1 * T)).exp.const_mul v).fun_mul (hasDerivAt_id' _)).log (by positivity)
  rw [hder1.deriv, hder2.deriv]
  field_simp
  ring

end ThermallyStimulatedEmissionFromATrap
